import Mathlib

/-!
# Precursor diffusion and surface uptake across a stagnant gap in atomic layer deposition

In an atomic layer deposition half-cycle, a dilute precursor diffuses across a stagnant gas gap of width ds, with diffusion coefficient Ds, from a supply plane held at concentration cz. The surface carries Nn sites per unit area, which fill irreversibly by first-order Langmuir uptake: the flux into the surface is ks·(1 − q) times the surface concentration, where q is the filled fraction of sites and ks is the uptake velocity of the empty surface.

In the first two theorems the gas film is quasi-steady, Jq is the flux into the surface and csq the surface concentration at coverage q; ks·ds/Ds is the Damköhler number. In the third, the surface concentration is prescribed, as an example, to be cz·(1 − exp(−tt)), with the time tt measured in units of its rise time, and qf is the coverage at time tt.
-/

open Real

namespace PrecursorDiffusionAndSurfaceUptakeAcross

/-- The flux Jq = cz/(ds/Ds + 1/(ks(1 − q))) and the surface concentration csq = cz/(1 + (ks·ds/Ds)(1 − q)) satisfy the Langmuir uptake law Jq = ks(1 − q)·csq, provided the denominators are nonzero. -/
theorem quasi_steady_flux_satisfies_langmuir_uptake (ds Ds ks cz q Jq csq : ℝ) (hds : 0 < ds) (hDs : 0 < Ds) (hks : 0 < ks) (hcz : 0 < cz)
    (hq : 0 < q) (hne : ds / Ds + 1 / (ks * (1 - q)) ≠ 0) (hne1 : ks * (1 - q) ≠ 0)
    (hne2 : 1 + ks * ds / Ds * (1 - q) ≠ 0) (eJq : Jq = cz / (ds / Ds + 1 / (ks * (1 - q))))
    (ecsq : csq = cz / (1 + ks * ds / Ds * (1 - q))) :
    Jq = ks * (1 - q) * csq := by
  subst ecsq eJq
  grind

/-- The flux Jq = cz/(ds/Ds + 1/(ks(1 − q))) and the surface concentration csq = cz/(1 + (ks·ds/Ds)(1 − q)) satisfy Fick's law for a linear profile across the gap, Jq = (Ds/ds)(cz − csq), provided the denominators are nonzero. -/
theorem quasi_steady_flux_satisfies_fick_law (ds Ds ks cz q Jq csq : ℝ) (hds : 0 < ds) (hDs : 0 < Ds) (hks : 0 < ks) (hcz : 0 < cz)
    (hq : 0 < q) (hne : ds / Ds + 1 / (ks * (1 - q)) ≠ 0) (hne1 : ks * (1 - q) ≠ 0)
    (hne2 : 1 + ks * ds / Ds * (1 - q) ≠ 0) (eJq : Jq = cz / (ds / Ds + 1 / (ks * (1 - q))))
    (ecsq : csq = cz / (1 + ks * ds / Ds * (1 - q))) :
    Jq = Ds / ds * (cz - csq) := by
  subst ecsq eJq
  grind

/-- For the surface concentration cz(1 − exp(−tt)), the coverage qf = 1 − exp(−ks·cz·(tt + exp(−tt) − 1)/Nn) satisfies the Langmuir uptake law Nn·dqf/dtt = ks(1 − qf)·cz(1 − exp(−tt)) at every time tt > 0. -/
theorem coverage_satisfies_uptake_law_for_rising_surface_concentration (tt ks cz Nn qf : ℝ) (htt : 0 < tt) (hks : 0 < ks) (hcz : 0 < cz) (hNn : 0 < Nn)
    (eqf : qf = 1 - exp ((-ks) * cz * (tt + exp (-tt) - 1) / Nn)) :
    Nn * deriv (fun tt ↦ 1 - exp ((-ks) * cz * (tt + exp (-tt) - 1) / Nn)) tt = ks * (1 - qf) * cz * (1 - exp (-tt)) := by
  subst eqf
  have hder : HasDerivAt (fun tt ↦ 1 - exp ((-ks) * cz * (tt + exp (-tt) - 1) / Nn)) _ tt :=
    (((((hasDerivAt_id' _).fun_add (hasDerivAt_id' _).fun_neg.exp).sub_const 1).const_mul ((-ks) * cz)).div_const Nn).exp.const_sub 1
  rw [hder.deriv]
  field_simp
  ring

end PrecursorDiffusionAndSurfaceUptakeAcross
